# With a positive definite nonlocal part, added reference states never lower the ordered eigenvalues of a separable Hamiltonian

**Q:** When a separable pseudopotential gives a level that is too low, I add a reference state, diagonalise again, and compare the levels in order with those of the semilocal Hamiltonian. I expect them to move up. What entitles me to expect that?

**A:** A matrix inequality, provided that the part you make separable is positive definite. Take a finite orthonormal basis of $N$ functions. Let $H_0$ be the semilocal one-electron Hamiltonian of a single atom and $W$ its nonlocal part, so that $H_0-W$ contains the kinetic energy and the local potential. With the reference states as the columns of a matrix $U$, the separable Hamiltonian is
$$H_U = H_0 - W + WU(U^*WU)^{-1}U^*W .$$
If a second set $V$ spans at least the space that $U$ spans, then $H_U\le H_V\le H_0$. Here $A\le B$ means that $x^*(B-A)x\ge 0$ for every vector $x$. The ordered eigenvalues obey the same inequalities.

**Q:** Is a positive definite $W$ realistic?

**A:** It says that the nonlocal part is repulsive in every state that the basis can represent, not only in the basis functions themselves. A local potential more attractive than the semilocal potential of every channel works in that direction. On a real-space grid, though, $W$ vanishes outside the core, so it is at best semidefinite and the hypothesis fails. It also fails in a basis that contains functions of an angular momentum on which $W$ does not act, for instance the channel chosen as the local potential. The argument below still works for a semidefinite $W$ if $U^*WU$ and $V^*WV$ are invertible, but the Lean theorem does not cover that case.

**Q:** Then show me how these objects are encoded.

**A:** The type `n` labels basis functions, while `k` and `l` label the reference states in $U$ and $V$. All matrices are complex, and `ᴴ` is the conjugate transpose that I write as a star.

```lean
import Mathlib

open Matrix
open scoped ComplexOrder

namespace SeparableReferenceStates

noncomputable section

variable {n k l : Type*} [Fintype n] [Fintype k] [DecidableEq k]
  [Fintype l] [DecidableEq l]
```

The first definition is the projector $\Pi_U=U(U^*WU)^{-1}U^*W$.

```lean
/-- The projector `U (U* W U)⁻¹ U* W` onto the reference states (the columns of `U`), orthogonal
in the metric `W`. Its domain is an invertible overlap matrix `U* W U`. -/
def refProj (W : Matrix n n ℂ) (U : Matrix n k ℂ) : Matrix n n ℂ :=
  U * (Uᴴ * W * U)⁻¹ * Uᴴ * W
```

The Hamiltonian is then $H_U=H_0-W+W\Pi_U$.

```lean
/-- The separable Hamiltonian `H0 - W + W U (U* W U)⁻¹ U* W` built from the semilocal `H0` and
the reference states `U`. Its domain is an invertible overlap matrix `U* W U`. -/
def sepHam (H0 W : Matrix n n ℂ) (U : Matrix n k ℂ) : Matrix n n ℂ :=
  H0 - W + W * refProj W U
```

For a single reference state $u$, the last term is $Wu\,u^*W/(u^*Wu)$, the familiar one-projector form.

**Q:** Adding a state usually means appending a column. Is that what you compare?

**A:** That is one case. Only the spans are compared, so $V$ may also recombine the old states.

```lean
/-- The space spanned by the reference states, the columns of `U`. -/
def refSpan (U : Matrix n k ℂ) : Submodule ℂ (n → ℂ) := Submodule.span ℂ (Set.range U.col)
```

**Q:** And the eigenvalues?

**A:** They form a real list $\alpha_0\le\dots\le\alpha_{N-1}$, with a unitary $P$ such that $A=P\,\mathrm{diag}(\alpha)\,P^*$. Degenerate levels are repeated.

```lean
/-- The real numbers `α`, in increasing order and repeated by multiplicity, are the eigenvalues
of `A`, which is diagonalised by a unitary matrix. -/
def IsOrderedSpectrum {N : ℕ} (A : Matrix (Fin N) (Fin N) ℂ) (α : Fin N → ℝ) : Prop :=
  Monotone α ∧ ∃ P : Matrix (Fin N) (Fin N) ℂ,
    Pᴴ * P = 1 ∧ A = P * diagonal (fun i => (α i : ℂ)) * Pᴴ
```

The final theorem takes such lists as given. For Hermitian $H_0$ the spectral theorem supplies them, since $H_U$ and $H_V$ are then Hermitian too.

**Q:** Start with the projector. Why does the inverse exist?

**A:** For a coefficient vector $c\neq0$, independence of the columns gives $Uc\ne0$, hence $c^*(U^*WU)c=(Uc)^*W(Uc)>0$. The overlap matrix is therefore positive definite and invertible, and
$$\Pi_UU=U(U^*WU)^{-1}(U^*WU)=U .$$
In the proof, `h` records the invertibility and the `calc` block is this line.

```lean
/-- For positive definite `W` and independent reference states, the projector leaves every
reference state unchanged. -/
theorem refProj_mul_cols {W : Matrix n n ℂ} {U : Matrix n k ℂ} (hW : W.PosDef)
    (hU : LinearIndependent ℂ U.col) : refProj W U * U = U := by
  have h : IsUnit (Uᴴ * W * U).det := (Matrix.isUnit_iff_isUnit_det _).1
    (hW.conjTranspose_mul_mul_same (Matrix.mulVec_injective_iff.2 hU)).isUnit
  calc refProj W U * U = U * ((Uᴴ * W * U)⁻¹ * (Uᴴ * W * U)) := by
        simp only [refProj, Matrix.mul_assoc]
    _ = U := by rw [Matrix.nonsing_inv_mul _ h, Matrix.mul_one]
```

The projector is also self-adjoint in the metric $W$. Since $W^*=W$, the inverse overlap matrix is Hermitian, and
$$\Pi_U^*W=WU(U^*WU)^{-1}U^*W=W\Pi_U .$$
The step `hG` is the Hermiticity of the inverse.

```lean
/-- For Hermitian `W` the projector is self-adjoint in the metric `W`. -/
theorem refProj_adjoint {W : Matrix n n ℂ} (hW : W.IsHermitian) (U : Matrix n k ℂ) :
    (refProj W U)ᴴ * W = W * refProj W U := by
  have hG : ((Uᴴ * W * U)⁻¹)ᴴ = (Uᴴ * W * U)⁻¹ := by
    rw [Matrix.conjTranspose_nonsing_inv]
    simp only [conjTranspose_mul, conjTranspose_conjTranspose, hW.eq, Matrix.mul_assoc]
  rw [refProj, conjTranspose_mul, conjTranspose_mul, conjTranspose_mul, hG,
    conjTranspose_conjTranspose, hW.eq]
  simp only [Matrix.mul_assoc]
```

**Q:** Where does the inclusion of the spans enter?

**A:** It lets us write each column of $U$ as a combination of columns of $V$, so $U=VC$ for some matrix $C$. Then $\Pi_VU=\Pi_VVC=VC=U$, and multiplying on the right by $(U^*WU)^{-1}U^*W$ gives $\Pi_V\Pi_U=\Pi_U$. The proof collects the coefficients with `choose`, assembles $C$ in `hC`, and obtains $\Pi_VU=U$ in `hVU`.

```lean
/-- For positive definite `W` and independent `V`, the projector of `V` leaves the projector of
`U` unchanged if the span of `U` lies in that of `V`. -/
theorem refProj_mul_refProj {W : Matrix n n ℂ} {U : Matrix n k ℂ} {V : Matrix n l ℂ}
    (hW : W.PosDef) (hV : LinearIndependent ℂ V.col) (hUV : refSpan U ≤ refSpan V) :
    refProj W V * refProj W U = refProj W U := by
  -- each column of U is a combination of the columns of V
  have hex : ∀ j, ∃ c, V *ᵥ c = U.col j := fun j => by
    have h : U.col j ∈ refSpan V := hUV (Submodule.subset_span (Set.mem_range_self j))
    rw [refSpan, ← Matrix.range_mulVecLin] at h
    obtain ⟨c, hc⟩ := h
    exact ⟨c, hc⟩
  choose c hc using hex
  have hC : U = V * (Matrix.of fun a j => c j a) := by
    ext i j
    exact (congrFun (hc j) i).symm
  have hVU : refProj W V * U = U := by
    rw [hC, ← Matrix.mul_assoc, refProj_mul_cols hW hV]
  rw [refProj.eq_def W U]
  simp only [← Matrix.mul_assoc, hVU]
```

With $V=U$ the same lemma gives $\Pi_U^2=\Pi_U$.

**Q:** So far this is geometry. Where does the inequality come from?

**A:** From a square. Write $E=\Pi_U$ and $F=\Pi_V$, so that $FE=E$. Taking adjoints in the metric $W$,
$$WEF=E^*WF=E^*F^*W=(FE)^*W=E^*W=WE .$$
Therefore
$$\begin{aligned}(F-E)^*W(F-E)&=(WF-WE)(F-E)\\&=WF^2-WFE-WEF+WE^2\\&=WF-WE-WE+WE=WF-WE .\end{aligned}$$
For any vector $x$, the quadratic form of the left side is $y^*Wy\ge0$ with $y=(F-E)x$. In the code, `hEF` is the first display and `key` is the second.

```lean
/-- If `E` and `F` are projectors, self-adjoint in the positive definite metric `W`, and the range
of `E` lies in that of `F`, then `W E ≤ W F` as quadratic forms. -/
theorem nested_projectors [DecidableEq n] {W E F : Matrix n n ℂ} (hW : W.PosDef)
    (hE : Eᴴ * W = W * E)
    (hF : Fᴴ * W = W * F) (hEE : E * E = E) (hFF : F * F = F) (hFE : F * E = E) :
    (W * F - W * E).PosSemidef := by
  have hEF : W * E * F = W * E := by
    rw [← hE, Matrix.mul_assoc, ← hF, ← Matrix.mul_assoc, ← conjTranspose_mul, hFE]
  -- the difference is a square in the metric W
  have key : (F - E)ᴴ * W * (F - E) = W * F - W * E := by
    calc (F - E)ᴴ * W * (F - E) = (W * F - W * E) * (F - E) := by
          rw [conjTranspose_sub, Matrix.sub_mul, hF, hE]
      _ = W * (F * F) - W * (F * E) - W * E * F + W * (E * E) := by noncomm_ring
      _ = W * F - W * E := by rw [hFF, hFE, hEF, hEE]; abel
  rw [← key]
  exact hW.posSemidef.conjTranspose_mul_mul_same _
```

Now $H_V-H_U=W\Pi_V-W\Pi_U$, which is the case just treated. For the upper bound, $H_0-H_V=W-W\Pi_V$, which is the same lemma with $E=\Pi_V$ and $F=1$.

**Q:** An inequality between expectation values is not yet one between the fifth level here and the fifth level there. The eigenvectors differ.

**A:** A suitable trial vector connects them. First expand the quadratic form $x^*Ax$ in eigenvector components: if $A=P\,\mathrm{diag}(\alpha)P^*$, then
$$x^*Ax=(P^*x)^*\mathrm{diag}(\alpha)(P^*x)=\sum_j\alpha_j\,|(P^*x)_j|^2 .$$

```lean
/-- For any vector `x`, the real part of `x* P diag(α) P* x` is the sum of the `α j` weighted by the
squared moduli of the components of `P* x`. -/
theorem expectation_eq {N : ℕ} (P : Matrix (Fin N) (Fin N) ℂ) (α : Fin N → ℝ) (x : Fin N → ℂ) :
    (star x ⬝ᵥ (P * diagonal (fun i => (α i : ℂ)) * Pᴴ) *ᵥ x).re
      = ∑ j, α j * Complex.normSq ((Pᴴ *ᵥ x) j) := by
  have h : star x ⬝ᵥ (P * diagonal (fun i => (α i : ℂ)) * Pᴴ) *ᵥ x
      = star (Pᴴ *ᵥ x) ⬝ᵥ (diagonal (fun i => (α i : ℂ)) *ᵥ (Pᴴ *ᵥ x)) := by
    rw [Matrix.star_mulVec, conjTranspose_conjTranspose, ← Matrix.dotProduct_mulVec]
    simp only [Matrix.mulVec_mulVec, Matrix.mul_assoc]
  rw [h]
  generalize Pᴴ *ᵥ x = y
  rw [dotProduct, Complex.re_sum]
  refine Finset.sum_congr rfl fun j _ => ?_
  rw [Matrix.mulVec_diagonal]
  simp only [Pi.star_apply, RCLike.star_def, Complex.mul_re, Complex.mul_im, Complex.conj_re,
    Complex.conj_im, Complex.ofReal_re, Complex.ofReal_im, Complex.normSq_apply]
  ring
```

Now let $A\le B$, with $B=Q\,\mathrm{diag}(\beta)Q^*$, and fix $i$. Require $(P^*x)_j=0$ for $j<i$ and $(Q^*x)_j=0$ for $j>i$. These are $i+(N-1-i)=N-1$ linear conditions on $N$ components, so some $x\neq0$ satisfies them. Only $\alpha_j\ge\alpha_i$ contribute to $x^*Ax$, and only $\beta_j\le\beta_i$ to $x^*Bx$. Since $P$ and $Q$ are unitary, the weights sum to $x^*x$ in both cases, and
$$\alpha_i\,x^*x\le x^*Ax\le x^*Bx\le\beta_i\,x^*x .$$
Dividing by $x^*x>0$ gives $\alpha_i\le\beta_i$.

The proof puts the conditions into a square matrix `M` whose row $i$ is zero. Its determinant vanishes, which yields $x$. Then `hnorm` gives the sum of the weights, `hle` the middle inequality, and `h1` and `h2` the outer two.

```lean
/-- If `A ≤ B` as quadratic forms, each ordered eigenvalue of `A` is at most the corresponding
one of `B`. -/
theorem eigenvalue_mono {N : ℕ} {A B : Matrix (Fin N) (Fin N) ℂ} {α β : Fin N → ℝ}
    (hA : IsOrderedSpectrum A α) (hB : IsOrderedSpectrum B β) (hAB : (B - A).PosSemidef)
    (i : Fin N) : α i ≤ β i := by
  obtain ⟨hα, P, hP, rfl⟩ := hA
  obtain ⟨hβ, Q, hQ, rfl⟩ := hB
  -- a trial state without A-components below i and without B-components above i
  let M : Matrix (Fin N) (Fin N) ℂ := fun j => if j < i then Pᴴ j else if i < j then Qᴴ j else 0
  obtain ⟨x, hx, hM⟩ := Matrix.exists_mulVec_eq_zero_iff.2
    (Matrix.det_eq_zero_of_row_eq_zero (A := M) i (fun j => by simp [M]))
  have hPx : ∀ j, j < i → (Pᴴ *ᵥ x) j = 0 := fun j hj => by
    have hr : M j = Pᴴ j := if_pos hj
    calc (Pᴴ *ᵥ x) j = M j ⬝ᵥ x := by rw [hr]; rfl
      _ = 0 := congrFun hM j
  have hQx : ∀ j, i < j → (Qᴴ *ᵥ x) j = 0 := fun j hj => by
    have hr : M j = Qᴴ j := (if_neg (not_lt_of_ge hj.le)).trans (if_pos hj)
    calc (Qᴴ *ᵥ x) j = M j ⬝ᵥ x := by rw [hr]; rfl
      _ = 0 := congrFun hM j
  have hnorm : ∀ R : Matrix (Fin N) (Fin N) ℂ, Rᴴ * R = 1 →
      ∑ j, Complex.normSq ((Rᴴ *ᵥ x) j) = (star x ⬝ᵥ x).re := fun R hR => by
    have h := expectation_eq R (fun _ => 1) x
    simp only [one_mul, Complex.ofReal_one, Matrix.diagonal_one, Matrix.mul_one,
      mul_eq_one_comm.1 hR, Matrix.one_mulVec] at h
    exact h.symm
  have hpos := (Complex.lt_def.1 (Matrix.PosDef.one.dotProduct_mulVec_pos hx)).1
  rw [Matrix.one_mulVec, Complex.zero_re] at hpos
  have hle := (Complex.le_def.1 (hAB.dotProduct_mulVec_nonneg x)).1
  rw [Matrix.sub_mulVec, dotProduct_sub, Complex.sub_re, Complex.zero_re,
    expectation_eq, expectation_eq] at hle
  have h1 : α i * (star x ⬝ᵥ x).re ≤ ∑ j, α j * Complex.normSq ((Pᴴ *ᵥ x) j) := by
    rw [← hnorm P hP, Finset.mul_sum]
    refine Finset.sum_le_sum fun j _ => ?_
    rcases lt_or_ge j i with h | h
    · simp [hPx j h]
    · exact mul_le_mul_of_nonneg_right (hα h) (Complex.normSq_nonneg _)
  have h2 : ∑ j, β j * Complex.normSq ((Qᴴ *ᵥ x) j) ≤ β i * (star x ⬝ᵥ x).re := by
    rw [← hnorm Q hQ, Finset.mul_sum]
    refine Finset.sum_le_sum fun j _ => ?_
    rcases lt_or_ge i j with h | h
    · simp [hQx j h]
    · exact mul_le_mul_of_nonneg_right (hβ h) (Complex.normSq_nonneg _)
  exact le_of_mul_le_mul_right (by linarith) hpos
```

**Q:** Now the full statement, please, and what it promises me.

**A:** Let $W$ be positive definite, let the columns of $U$ be independent and likewise those of $V$, and let the span of $U$ lie in that of $V$. There are four conclusions:

- $H_UU=H_0U$, so the separable Hamiltonian acts on the reference states exactly as the semilocal one does.
- $H_V-H_U$ is positive semidefinite.
- $H_0-H_V$ is positive semidefinite.
- Any ordered spectra $\alpha,\beta,\gamma$ of $H_U,H_V,H_0$ satisfy $\alpha_i\le\beta_i\le\gamma_i$ for every $i$.

The first holds because $-WU+W\Pi_UU=0$. The next two are `h1` and `h2` in the proof, and the last applies the eigenvalue lemma to each of them.

```lean
/-- Let `W` be positive definite and `U`, `V` each independent, with the span of `U` inside that
of `V`. Then `H_U` acts like `H0` on the states `U`, `H_U ≤ H_V ≤ H0` as quadratic forms, and the
ordered eigenvalues `α`, `β`, `γ` of `H_U`, `H_V`, `H0` satisfy `α i ≤ β i ≤ γ i`. -/
theorem reference_states_raise {N : ℕ} (H0 : Matrix (Fin N) (Fin N) ℂ)
    {W : Matrix (Fin N) (Fin N) ℂ} {U : Matrix (Fin N) k ℂ} {V : Matrix (Fin N) l ℂ}
    (hW : W.PosDef) (hU : LinearIndependent ℂ U.col) (hV : LinearIndependent ℂ V.col)
    (hUV : refSpan U ≤ refSpan V) :
    sepHam H0 W U * U = H0 * U ∧
    (sepHam H0 W V - sepHam H0 W U).PosSemidef ∧ (H0 - sepHam H0 W V).PosSemidef ∧
    ∀ α β γ, IsOrderedSpectrum (sepHam H0 W U) α → IsOrderedSpectrum (sepHam H0 W V) β →
      IsOrderedSpectrum H0 γ → ∀ i, α i ≤ β i ∧ β i ≤ γ i := by
  have hF := refProj_adjoint hW.isHermitian V
  have hFF := refProj_mul_refProj hW hV (le_refl (refSpan V))
  have h1 : (sepHam H0 W V - sepHam H0 W U).PosSemidef := by
    have e : sepHam H0 W V - sepHam H0 W U = W * refProj W V - W * refProj W U := by
      simp only [sepHam]; abel
    rw [e]
    exact nested_projectors hW (refProj_adjoint hW.isHermitian U) hF
      (refProj_mul_refProj hW hU le_rfl) hFF (refProj_mul_refProj hW hV hUV)
  -- the semilocal limit corresponds to the identity as projector
  have h2 : (H0 - sepHam H0 W V).PosSemidef := by
    have e : H0 - sepHam H0 W V = W * 1 - W * refProj W V := by
      rw [sepHam, Matrix.mul_one]; abel
    rw [e]
    exact nested_projectors hW hF (by simp) hFF (by simp) (by simp)
  refine ⟨?_, h1, h2, fun α β γ hα hβ hγ i =>
    ⟨eigenvalue_mono hα hβ h1 i, eigenvalue_mono hβ hγ h2 i⟩⟩
  rw [sepHam, Matrix.add_mul, Matrix.sub_mul, Matrix.mul_assoc W, refProj_mul_cols hW hU,
    sub_add_cancel]

end

end SeparableReferenceStates
```

```lean
#print axioms SeparableReferenceStates.reference_states_raise
-- 'SeparableReferenceStates.reference_states_raise' depends on axioms: [propext, Classical.choice, Quot.sound]
```

**Q:** I see no hypothesis that $H_0$ is Hermitian.

**A:** It cancels from both differences, so the form inequalities don't need it. In the eigenvalue statement, the assumed spectrum of $H_0$ already makes it Hermitian.

**Q:** If $H_U$ reproduces $H_0$ on my reference states, how can there be a ghost at all?

**A:** A reference state that is an eigenvector of $H_0$ keeps its energy, but it may no longer keep its place in the order. The smallest case has $N=2$. Take $H_0=\mathrm{diag}(0,1)$, $W=2\cdot 1$, and the first basis vector as the only reference state. Then $H_U=\mathrm{diag}(0,-1)$. The reference energy $0$ is intact, with a ghost beneath it at $-1$. Adding the second basis vector gives $H_V=H_0$, and the ordered levels rise from $(-1,0)$ to $(0,1)$.

**Q:** And if the nonlocal part is attractive?

**A:** Put $W=-2\cdot 1$ in the same example. With one reference state the levels are $(0,3)$, and with two they are $(0,1)$, so the upper one falls. A Hermitian $W$ with invertible overlap matrices is therefore not enough; some condition on its sign is needed.

**Q:** Does an added state always remove the ghost, then?

**A:** No such promise is made. The inequalities are weak: no ordered level moves down, and none moves up past its semilocal partner, but no minimum shift is guaranteed. A ghost may therefore stay below the reference level after the addition.

**Q:** Can I carry this over to a PAW calculation?

**A:** Only with care. The theorem concerns an ordinary eigenvalue problem for a fixed one-electron Hamiltonian in a finite basis, whereas PAW has an overlap operator and a generalised eigenvalue problem. It also says nothing about logarithmic derivatives, so a scattering test remains a separate check. Within the model, it gives your comparison a definite reading: if an ordered level falls when you enlarge the reference space, or ends above its semilocal partner, then either a hypothesis fails, for instance the one on the sign of $W$, or there is an error in the numerics.
